# A positive definite, reversal-symmetric collision matrix responds to odd driving through its odd modes alone

Two electronic states exchanged by wavevector reversal, with collision matrix $C=\begin{pmatrix}2&1\\1&2\end{pmatrix}$ and driving vector $v=(1,-1)$, have an even mode $(1,1)/\sqrt2$ with relaxation rate $3$ and an odd mode $(1,-1)/\sqrt2$ with rate $1$; since $v$ is orthogonal to the even mode, the response is $\langle v,C^{-1}v\rangle=(\sqrt2)^2/1=2$, and the rate $3$ never enters. The file below proves the corresponding statement for any finite set of states and any positive definite $C$ that commutes with reversal.

```lean
import Mathlib

open Matrix

namespace WavevectorReversal

noncomputable section

variable {n : Type*} [Fintype n] [DecidableEq n]

/-- The permutation matrix of the relabelling `σ` of the electronic states. -/
def reversal (σ : Equiv.Perm n) : Matrix n n ℝ :=
  Matrix.of fun i j => if σ i = j then 1 else 0

/-- The linear response `⟨v, C⁻¹ v⟩` to a driving vector `v`, for an invertible
collision matrix `C`. -/
def response (C : Matrix n n ℝ) (v : n → ℝ) : ℝ := v ⬝ᵥ C⁻¹ *ᵥ v

/-- Reversal evaluates a distribution at the relabelled state. -/
theorem reversal_mulVec (σ : Equiv.Perm n) (v : n → ℝ) (k : n) :
    (reversal σ *ᵥ v) k = v (σ k) := by
  simp [reversal, Matrix.mulVec, dotProduct]

/-- An odd and an even distribution are orthogonal. -/
theorem odd_dot_even (σ : Equiv.Perm n) {v w : n → ℝ}
    (hv : reversal σ *ᵥ v = -v) (hw : reversal σ *ᵥ w = w) : v ⬝ᵥ w = 0 := by
  have hv' : ∀ k, v (σ k) = -v k := fun k =>
    (reversal_mulVec σ v k).symm.trans (congrFun hv k)
  have hw' : ∀ k, w (σ k) = w k := fun k =>
    (reversal_mulVec σ w k).symm.trans (congrFun hw k)
  -- relabelling the states does not change the sum, but flips its sign
  have h : ∑ k, v (σ k) * w (σ k) = ∑ k, v k * w k :=
    Equiv.sum_comp σ (fun k => v k * w k)
  simp only [hv', hw', neg_mul, Finset.sum_neg_distrib] at h
  show ∑ k, v k * w k = 0
  linarith

omit [DecidableEq n] in
/-- Every eigenvalue of a positive definite collision matrix is positive. -/
theorem relaxation_rate_pos {C : Matrix n n ℝ} (hC : C.PosDef) {w : n → ℝ} {a : ℝ}
    (hw : w ≠ 0) (h : C *ᵥ w = a • w) : 0 < a := by
  have h1 := hC.dotProduct_mulVec_pos hw
  rw [h, dotProduct_smul, smul_eq_mul] at h1
  have h2 : 0 ≤ star w ⬝ᵥ w := by
    simp only [dotProduct, Pi.star_apply, star_trivial]
    exact Finset.sum_nonneg fun i _ => mul_self_nonneg _
  by_contra hn
  have h3 : 0 ≤ -a := by linarith [not_lt.mp hn]
  nlinarith [mul_nonneg h3 h2]

/-- If a positive definite collision matrix commutes with reversal, then an eigenvector of reversal
times collision matrix is an even or an odd eigenvector of the collision matrix, and the sign of its
eigenvalue `μ` tells which. -/
theorem parity_of_mode (σ : Equiv.Perm n) (hσ : ∀ k, σ (σ k) = k) {C : Matrix n n ℝ}
    (hC : C.PosDef) (hcomm : reversal σ * C = C * reversal σ) {u : n → ℝ} {μ : ℝ}
    (hu : u ≠ 0) (h : (reversal σ * C) *ᵥ u = μ • u) :
    (0 < μ ∧ reversal σ *ᵥ u = u ∧ C *ᵥ u = μ • u) ∨
      (μ < 0 ∧ reversal σ *ᵥ u = -u ∧ C *ᵥ u = (-μ) • u) := by
  have hPP : ∀ w : n → ℝ, reversal σ *ᵥ (reversal σ *ᵥ w) = w := fun w => by
    ext k
    rw [reversal_mulVec, reversal_mulVec, hσ]
  have h1 : C *ᵥ u = μ • (reversal σ *ᵥ u) := by
    rw [← Matrix.mulVec_smul, ← h, ← Matrix.mulVec_mulVec, hPP]
  have h2 : C *ᵥ (reversal σ *ᵥ u) = μ • u := by
    rw [Matrix.mulVec_mulVec, ← hcomm, h]
  by_cases hm : u - reversal σ *ᵥ u = 0
  · have he : reversal σ *ᵥ u = u := (sub_eq_zero.mp hm).symm
    rw [he] at h1
    exact Or.inl ⟨relaxation_rate_pos hC hu h1, he, h1⟩
  · -- the odd part is nonzero, so `-μ` is a positive eigenvalue
    have hneg : 0 < -μ := relaxation_rate_pos hC hm (by
      rw [Matrix.mulVec_sub, h1, h2]
      module)
    -- a nonzero even part would make `μ` positive as well
    have hp : u + reversal σ *ᵥ u = 0 := by
      by_contra hp
      have hpos : 0 < μ := relaxation_rate_pos hC hp (by
        rw [Matrix.mulVec_add, h1, h2]
        module)
      linarith
    have ho : reversal σ *ᵥ u = -u := eq_neg_of_add_eq_zero_right hp
    refine Or.inr ⟨by linarith, ho, ?_⟩
    rw [h1, ho]
    module

/-- For a positive definite collision matrix and any orthonormal eigenbasis of it whose members are
each even or odd, the response to an odd driving vector is a sum over the odd modes only. -/
theorem response_eq_sum_odd (σ : Equiv.Perm n) {C : Matrix n n ℝ} (hC : C.PosDef)
    (u : OrthonormalBasis n ℝ (EuclideanSpace ℝ n)) (lam : n → ℝ)
    (hu : ∀ i, C *ᵥ (u i).ofLp = lam i • (u i).ofLp)
    (hpar : ∀ i, reversal σ *ᵥ (u i).ofLp = (u i).ofLp ∨
      reversal σ *ᵥ (u i).ofLp = -(u i).ofLp)
    {v : n → ℝ} (hv : reversal σ *ᵥ v = -v) :
    response C v = ∑ i with reversal σ *ᵥ (u i).ofLp = -(u i).ofLp,
      (v ⬝ᵥ (u i).ofLp) ^ 2 / lam i := by
  have hdet : IsUnit C.det := isUnit_iff_ne_zero.2 hC.det_pos.ne'
  have hT : Cᵀ = C := by
    have := hC.isHermitian.eq
    rwa [Matrix.conjTranspose_eq_transpose_of_trivial] at this
  have hx : C *ᵥ (C⁻¹ *ᵥ v) = v := by
    rw [Matrix.mulVec_mulVec, Matrix.mul_nonsing_inv C hdet, Matrix.one_mulVec]
  -- Parseval's identity in the basis of modes
  have hpars : ∑ i, ((u i).ofLp ⬝ᵥ v) * ((C⁻¹ *ᵥ v) ⬝ᵥ (u i).ofLp) = (C⁻¹ *ᵥ v) ⬝ᵥ v := by
    simpa only [EuclideanSpace.inner_eq_star_dotProduct, star_trivial] using
      u.sum_inner_mul_inner (WithLp.toLp 2 v) (WithLp.toLp 2 (C⁻¹ *ᵥ v))
  unfold response
  rw [dotProduct_comm, ← hpars, Finset.sum_filter]
  refine Finset.sum_congr rfl fun i _ => ?_
  rw [dotProduct_comm (u i).ofLp v]
  split_ifs with hi
  · have hne : (u i).ofLp ≠ 0 := fun h0 => u.orthonormal.ne_zero i (by
      ext k
      exact congrFun h0 k)
    have hl : lam i ≠ 0 := (relaxation_rate_pos hC hne (hu i)).ne'
    -- the amplitude of the solution in mode `i`
    have hamp : v ⬝ᵥ (u i).ofLp = lam i * ((C⁻¹ *ᵥ v) ⬝ᵥ (u i).ofLp) := by
      rw [← smul_eq_mul, ← dotProduct_smul, ← hu i, Matrix.dotProduct_mulVec,
        ← Matrix.mulVec_transpose, hT, hx]
    rw [eq_div_iff hl]
    linear_combination (-(v ⬝ᵥ (u i).ofLp)) * hamp
  · rw [odd_dot_even σ hv ((hpar i).resolve_right hi), zero_mul]

/-- A positive definite collision matrix that commutes with wavevector reversal has an
orthonormal eigenbasis of even and odd modes, and the response to every odd driving vector
is the sum of `⟨v, uᵢ⟩² / λᵢ` over the odd modes only. -/
theorem exists_parity_modes (σ : Equiv.Perm n) (hσ : ∀ k, σ (σ k) = k)
    {C : Matrix n n ℝ} (hC : C.PosDef) (hcomm : reversal σ * C = C * reversal σ) :
    ∃ (u : OrthonormalBasis n ℝ (EuclideanSpace ℝ n)) (lam : n → ℝ),
      (∀ i, 0 < lam i ∧ C *ᵥ (u i).ofLp = lam i • (u i).ofLp) ∧
      (∀ i, reversal σ *ᵥ (u i).ofLp = (u i).ofLp ∨
        reversal σ *ᵥ (u i).ofLp = -(u i).ofLp) ∧
      ∀ v : n → ℝ, reversal σ *ᵥ v = -v →
        response C v = ∑ i with reversal σ *ᵥ (u i).ofLp = -(u i).ofLp,
          (v ⬝ᵥ (u i).ofLp) ^ 2 / lam i := by
  have hPT : (reversal σ)ᵀ = reversal σ := by
    ext i j
    have hij : σ j = i ↔ σ i = j :=
      ⟨fun h => by rw [← h, hσ], fun h => by rw [← h, hσ]⟩
    simp [reversal, hij]
  -- the product of the two commuting symmetric matrices is symmetric
  have hH : (reversal σ * C).IsHermitian := by
    show (reversal σ * C)ᴴ = reversal σ * C
    rw [Matrix.conjTranspose_mul, hC.isHermitian.eq,
      Matrix.conjTranspose_eq_transpose_of_trivial, hPT, hcomm]
  have key := fun i => parity_of_mode σ hσ hC hcomm
    (fun h0 => hH.eigenvectorBasis.orthonormal.ne_zero i (by
      ext k
      exact congrFun h0 k)) (hH.mulVec_eigenvectorBasis i)
  have heig : ∀ i, 0 < |hH.eigenvalues i| ∧ C *ᵥ (hH.eigenvectorBasis i).ofLp =
      |hH.eigenvalues i| • (hH.eigenvectorBasis i).ofLp := fun i => by
    rcases key i with ⟨h1, _, h3⟩ | ⟨h1, _, h3⟩
    · rw [abs_of_pos h1]
      exact ⟨h1, h3⟩
    · rw [abs_of_neg h1]
      exact ⟨by linarith, h3⟩
  have hpar := fun i => (key i).imp (fun h => h.2.1) (fun h => h.2.1)
  exact ⟨hH.eigenvectorBasis, fun i => |hH.eigenvalues i|, heig, hpar, fun v hv =>
    response_eq_sum_odd σ hC _ _ (fun i => (heig i).2) hpar hv⟩

/-- If an invertible collision matrix `C` commutes with reversal, the solution `C⁻¹ v` for an odd
driving vector `v` is odd. -/
theorem solution_odd (σ : Equiv.Perm n) {C : Matrix n n ℝ} (hC : IsUnit C.det)
    (hcomm : reversal σ * C = C * reversal σ) {v : n → ℝ} (hv : reversal σ *ᵥ v = -v) :
    reversal σ *ᵥ (C⁻¹ *ᵥ v) = -(C⁻¹ *ᵥ v) := by
  have h : reversal σ * C⁻¹ = C⁻¹ * reversal σ := by
    calc reversal σ * C⁻¹ = C⁻¹ * C * (reversal σ * C⁻¹) := by
          rw [Matrix.nonsing_inv_mul C hC, Matrix.one_mul]
      _ = C⁻¹ * (C * reversal σ) * C⁻¹ := by simp only [Matrix.mul_assoc]
      _ = C⁻¹ * (reversal σ * C) * C⁻¹ := by rw [hcomm]
      _ = C⁻¹ * reversal σ * (C * C⁻¹) := by simp only [Matrix.mul_assoc]
      _ = C⁻¹ * reversal σ := by rw [Matrix.mul_nonsing_inv C hC, Matrix.mul_one]
  rw [Matrix.mulVec_mulVec, h, ← Matrix.mulVec_mulVec, hv, Matrix.mulVec_neg]

/-- Two invertible collision matrices that act alike on odd distributions give the same
response to an odd driving vector, if the first commutes with reversal. -/
theorem response_eq_of_eq_on_odd (σ : Equiv.Perm n) {C C' : Matrix n n ℝ}
    (hC : IsUnit C.det) (hC' : IsUnit C'.det)
    (hcomm : reversal σ * C = C * reversal σ)
    (hodd : ∀ w : n → ℝ, reversal σ *ᵥ w = -w → C' *ᵥ w = C *ᵥ w)
    {v : n → ℝ} (hv : reversal σ *ᵥ v = -v) : response C' v = response C v := by
  -- the solution for `C` also solves the equation for `C'`
  have h : C' *ᵥ (C⁻¹ *ᵥ v) = v := by
    rw [hodd _ (solution_odd σ hC hcomm hv), Matrix.mulVec_mulVec,
      Matrix.mul_nonsing_inv C hC, Matrix.one_mulVec]
  have h' : C'⁻¹ *ᵥ v = C⁻¹ *ᵥ v := by
    calc C'⁻¹ *ᵥ v = C'⁻¹ *ᵥ (C' *ᵥ (C⁻¹ *ᵥ v)) := by rw [h]
      _ = C⁻¹ *ᵥ v := by
          rw [Matrix.mulVec_mulVec, Matrix.nonsing_inv_mul C' hC', Matrix.one_mulVec]
  unfold response
  rw [h']

/-- Two states exchanged by reversal, with collision matrix `!![2, 1; 1, 2]` and driving
vector `![1, -1]`, meet the hypotheses of the odd-mode formula. -/
theorem parity_modes_witness :
    (∀ k : Fin 2, Equiv.swap (0 : Fin 2) 1 (Equiv.swap (0 : Fin 2) 1 k) = k) ∧
    (!![2, 1; 1, 2] : Matrix (Fin 2) (Fin 2) ℝ).PosDef ∧
    reversal (Equiv.swap (0 : Fin 2) 1) * !![2, 1; 1, 2] =
      !![2, 1; 1, 2] * reversal (Equiv.swap (0 : Fin 2) 1) ∧
    reversal (Equiv.swap (0 : Fin 2) 1) *ᵥ ![1, -1] = -![1, -1] := by
  refine ⟨by decide, ?_, ?_, ?_⟩
  · rw [Matrix.posDef_iff_dotProduct_mulVec]
    refine ⟨Matrix.IsHermitian.ext fun i j => by
      fin_cases i <;> fin_cases j <;> simp, fun x hx => ?_⟩
    have e : star x ⬝ᵥ (!![2, 1; 1, 2] : Matrix (Fin 2) (Fin 2) ℝ) *ᵥ x =
        x 0 ^ 2 + x 1 ^ 2 + (x 0 + x 1) ^ 2 := by
      simp [Matrix.mulVec, dotProduct, Fin.sum_univ_two]
      ring
    rw [e]
    by_cases h0 : x 0 = 0
    · have h1 : x 1 ≠ 0 := fun h1 => hx (by
        ext k
        fin_cases k
        · exact h0
        · exact h1)
      positivity
    · positivity
  · ext i j
    fin_cases i <;> fin_cases j <;> simp [reversal, Matrix.mul_apply, Fin.sum_univ_two]
  · ext k
    rw [reversal_mulVec]
    fin_cases k <;> simp

end

end WavevectorReversal
```

```lean
#print axioms WavevectorReversal.response_eq_sum_odd
#print axioms WavevectorReversal.exists_parity_modes
#print axioms WavevectorReversal.response_eq_of_eq_on_odd
```

```
'WavevectorReversal.response_eq_sum_odd' depends on axioms: [propext, Classical.choice, Quot.sound]
'WavevectorReversal.exists_parity_modes' depends on axioms: [propext, Classical.choice, Quot.sound]
'WavevectorReversal.response_eq_of_eq_on_odd' depends on axioms: [propext, Classical.choice, Quot.sound]
```

## Parity-resolved modes and the odd-mode sum

The electronic states form a finite type `n`, and reversal is a permutation `σ` of them with `σ (σ k) = k`. States that are their own reverse are allowed. The matrix `reversal σ`, written $P$ here, has entry $1$ where $\sigma(i)=j$ and $0$ elsewhere, so $(Pv)_k=v_{\sigma(k)}$. A vector is even if $Pv=v$ and odd if $Pv=-v$.

The main theorem, `exists_parity_modes`, takes a real matrix `C` with `C.PosDef`, which includes symmetry, and with $PC=CP$. It provides an orthonormal basis `u` and numbers `lam i`, written $\lambda_i$, such that

- $Cu_i=\lambda_iu_i$ with $\lambda_i>0$;
- each $u_i$ is even or odd;
- for every odd $v$,

$$\langle v,C^{-1}v\rangle=\sum_{i:\,Pu_i=-u_i}\frac{\langle v,u_i\rangle^2}{\lambda_i}.$$

The left side is `response C v`. The basis lives in Mathlib's `EuclideanSpace ℝ n`, and `(u i).ofLp` is the coordinate vector of a mode. The basis is chosen before $v$, so one set of modes serves all odd driving vectors.

## Scattering, driving and conserved particle number

In a steady, uniform electric field, the linearized Boltzmann equation on a finite set of wavevectors reads $Cx=v$. Here $x$ is the deviation from equilibrium and $v$ is the velocity component along the field, with thermal weights absorbed so that $C$ is symmetric. Up to constant factors, $\langle v,C^{-1}v\rangle$ is then a diagonal component of the conductivity. The velocity is odd when the band energies are even in the wavevector.

In components, $PC=CP$ says $C_{\sigma(i)\sigma(j)}=C_{ij}$: reversing both wavevectors leaves the scattering unchanged, as inversion symmetry implies. For such a finite, linearized model, the relaxation rates of even modes have no influence on the conductivity.

Positive definiteness stands for the condition that every deviation relaxes. It is assumed here and not derived from a scattering mechanism. Collisions that conserve particle number violate it, because they leave a zero mode. If that mode is even and all modes orthogonal to it have positive rates, adding a positive multiple of the projector onto it makes $C$ positive definite and preserves the symmetry. By `response_eq_of_eq_on_odd`, the response of the modified matrix doesn't depend on the multiple chosen. The two-state matrix of the opening can be read this way: it is the number-conserving matrix $\frac12\begin{pmatrix}1&-1\\-1&1\end{pmatrix}$ plus $3$ times the projector onto $(1,1)/\sqrt2$, so its even rate $3$ comes from the added term and is not a physical decay rate of the particle number. A conserved odd quantity, such as momentum when nothing degrades it, is a different matter and is not covered.

## Why diagonalizing $PC$ settles the parity

An eigenvector of $C$ need not have a parity: if an even and an odd mode share a rate, their mixtures are eigenvectors too. The product $PC$ separates them, because it gives them eigenvalues of opposite sign.

Since $\sigma$ is its own inverse, $P^2=1$ and $P^T=P$. Hence $(PC)^T=CP=PC$, and this symmetric matrix has an orthonormal eigenbasis. Let $u$ be one of its members, with $PCu=\mu u$. Applying $P$ gives $Cu=\mu Pu$, while commutation gives $CPu=PCu=\mu u$. Adding and subtracting,

$$C(u+Pu)=\mu(u+Pu),\qquad C(u-Pu)=-\mu(u-Pu).$$

Every eigenvalue of $C$ is positive: if $Cw=aw$ with $w\neq0$, then $0<\langle w,Cw\rangle=a\langle w,w\rangle$. So $u+Pu$ and $u-Pu$ can't both be nonzero, as that would require $\mu>0$ and $-\mu>0$. They can't both vanish either, because their sum is $2u$. Two cases remain:

- If $u-Pu=0$, then $u$ is even, $Cu=\mu u$ and $\mu>0$.
- If $u+Pu=0$, then $u$ is odd, $Cu=-\mu u$ and $\mu<0$.

In both cases the relaxation rate is $\lambda=|\mu|$. In the two-state example, $PC=\begin{pmatrix}1&2\\2&1\end{pmatrix}$ has eigenvalues $3$ and $-1$.

In Lean, `relaxation_rate_pos` is the positivity step and `parity_of_mode` is the case analysis. The latter derives the two equations for $Cu$ and $CPu$ as `h1` and `h2`, then splits on whether $u-Pu$ vanishes; `module` checks the vector algebra. The main theorem proves that $PC$ is symmetric, takes Mathlib's `eigenvectorBasis` for it, and sets `lam i` to the absolute value of the eigenvalue.

## From Parseval's identity to the odd sum

An odd $v$ and an even $w$ are orthogonal. Relabelling the states by $\sigma$ doesn't change a sum over all of them, so

$$\sum_k v_kw_k=\sum_k v_{\sigma(k)}w_{\sigma(k)}=-\sum_k v_kw_k,$$

and the sum is zero. This is `odd_dot_even`, where `Equiv.sum_comp` performs the relabelling.

Now let $x=C^{-1}v$. Symmetry of $C$ gives the amplitude of the driving in each mode:

$$\langle v,u_i\rangle=\langle Cx,u_i\rangle=\langle x,Cu_i\rangle=\lambda_i\langle x,u_i\rangle.$$

Parseval's identity then yields

$$\langle v,x\rangle=\sum_i\langle v,u_i\rangle\langle x,u_i\rangle=\sum_i\frac{\langle v,u_i\rangle^2}{\lambda_i}.$$

The even terms vanish by orthogonality, which leaves the odd sum.

The lemma `response_eq_sum_odd` follows this computation, with Parseval's identity as `hpars` and the amplitude relation as `hamp`. Its `split_ifs` treats the modes one at a time: an odd mode contributes its quotient, and any other mode is even by hypothesis and contributes zero. The lemma accepts any orthonormal eigenbasis of definite parity, so the formula isn't tied to the basis obtained from $PC$.

## An odd solution that ignores the even sector

The deviation $x=C^{-1}v$ is itself odd. From $CPx=PCx=Pv=-v$ it follows that $Px=-C^{-1}v=-x$. The theorem `solution_odd` reaches this by first showing that $P$ commutes with $C^{-1}$. It assumes that $C$ is invertible and commutes with $P$, but not that $C$ is positive or symmetric.

Suppose that a second invertible matrix $C'$ acts as $C$ does on odd vectors. Then $C'x=Cx=v$, so $C'^{-1}v=x$ and both matrices give the same response. This is `response_eq_of_eq_on_odd`; it places no condition on how $C'$ acts on even vectors, and $C'$ need not commute with $P$.

Finally, `parity_modes_witness` confirms that the two-state example satisfies the assumptions of the main theorem and that its driving vector is odd. Positivity follows from writing the quadratic form as

$$\langle y,Cy\rangle=y_0^2+y_1^2+(y_0+y_1)^2,$$

which is positive unless both components of $y$ vanish.
